import Mathlib

/-!
# Gas release from a leaking line before and after isolation

A line filled with a fluorine–nitrogen mixture leaks through a small hole. The supply holds the pressure at ps until a valve shuts instantaneously, at time tss after the hole opens. The gas trapped in the volume Vs, treated as ideal, then vents at constant temperature Ts until it reaches the surrounding pressure pas. Rs is the molar gas constant, q the molar leak rate at line pressure ps, and u the time since the valve shut. While the flow is choked, the leak rate is taken as proportional to the pressure in the line. The total release is the amount lost before isolation, q·tss, plus the amount vented afterwards, (ps − pas)·Vs/(Rs·Ts).
-/

open Real

namespace GasReleaseFromALeakingLine

/-- The trapped-gas pressure ps·exp(−u·Rs·Ts·q/(ps·Vs)) satisfies the mole balance for choked venting: the amount of trapped gas changes at the rate −q times the ratio of this pressure to ps. -/
theorem exponential_pressure_satisfies_choked_mole_balance (u q Vs Rs Ts ps : ℝ) (hu : 0 < u) (hq : 0 < q) (hVs : 0 < Vs) (hRs : 0 < Rs)
    (hTs : 0 < Ts) (hps : 0 < ps) :
    Vs / (Rs * Ts) * deriv (fun u ↦ ps * exp ((-u) * Rs * Ts * q / (ps * Vs))) u = (-q) * exp ((-u) * Rs * Ts * q / (ps * Vs)) := by
  have hder : HasDerivAt (fun u ↦ ps * exp ((-u) * Rs * Ts * q / (ps * Vs))) _ u :=
    (((((hasDerivAt_id' _).fun_neg.mul_const Rs).mul_const Ts).mul_const q).div_const (ps * Vs)).exp.const_mul ps
  rw [hder.deriv]
  field_simp

/-- The derivative of the total release with respect to the isolation time tss is the leak rate q. -/
theorem deriv_total_release_by_isolation_time_eq_leak_rate (q tss Vs Rs Ts ps pas : ℝ) (hq : 0 < q) (htss : 0 < tss) (hVs : 0 < Vs) (hRs : 0 < Rs)
    (hTs : 0 < Ts) (hps : 0 < ps) (hpas : 0 < pas) :
    deriv (fun tss ↦ q * tss + (ps - pas) * Vs / (Rs * Ts)) tss = q := by
  have hder : HasDerivAt (fun tss ↦ q * tss + (ps - pas) * Vs / (Rs * Ts)) _ tss :=
    ((hasDerivAt_id' _).const_mul q).add_const ((ps - pas) * Vs / (Rs * Ts))
  rw [hder.deriv]
  ring

end GasReleaseFromALeakingLine
